import Mathlib

/-!
# Exchange coupling and Kondo temperature of a one-carrier quantum dot

A quantum dot holds one carrier in two degenerate states, coupled to leads with a flat density of states. Emptying the dot costs eh and adding a second carrier costs ep, with lead electrons at the Fermi level; V is the tunnelling amplitude to the one lead combination that couples.

U is the interaction energy of two carriers on the dot, and Gam is the half-width at half-maximum of the level, summed over both leads. The Kondo temperature T_K is taken from Haldane's form, k_B T_K = √(Gam·U/2)·exp[π ε(ε+U)/(2·Gam·U)]. The level energy is ε = −U/2 − a·v, where v is the gate voltage measured from the middle of the one-carrier region and a is the lever arm times the elementary charge.
-/

open Real

namespace ExchangeCouplingAndKondoTemperatureOf

/-- The exchange coupling, written as a sum of the contributions from the empty and the doubly occupied dot, equals 2V²(eh + ep)/(eh·ep). -/
theorem exchange_coupling_over_common_denominator (eh ep V : ℝ) (heh : 0 < eh) (hep : 0 < ep) (hV : 0 < V) :
    2 * V ^ 2 * (1 / eh + 1 / ep) = 2 * V ^ 2 * (eh + ep) / (eh * ep) := by
  field_simp
  ring

/-- The two contributions to the label-independent scattering of lead electrons, V²/2·(1/eh + 1/ep) and −V²/ep, add up to V²/2·(1/eh − 1/ep). -/
theorem potential_scattering_coefficient (eh ep V : ℝ) (heh : 0 < eh) (hep : 0 < ep) (hV : 0 < V) :
    V ^ 2 / 2 * (1 / eh + 1 / ep) - V ^ 2 / ep = V ^ 2 / 2 * (1 / eh - 1 / ep) := by
  ring

/-- In the middle of the one-carrier region, v = 0, the logarithm of k_B T_K is ln √(Gam·U/2) − πU/(8·Gam). -/
theorem log_kondo_temperature_at_midpoint (Gam U a : ℝ) (hGam : 0 < Gam) (hU : 0 < U) (ha : 0 < a) :
    log (√(Gam * U / 2)) + π * ((-U) / 2 - a * 0) * (U / 2 - a * 0) / (2 * Gam * U) = log (√(Gam * U / 2)) - π * U / (8 * Gam) := by
  field_simp
  ring

/-- At v = 0, the logarithmic derivative of the Kondo temperature with respect to the half-width, ∂ln T_K/∂ln Gam, is 1/2 + πU/(8·Gam). -/
theorem kondo_temperature_sensitivity_to_width_at_midpoint (Gam U a : ℝ) (hGam : 0 < Gam) (hU : 0 < U) (ha : 0 < a) :
    Gam * deriv (fun Gam ↦ log (√(Gam * U / 2)) + π * ((-U) / 2 - a * 0) * (U / 2 - a * 0) / (2 * Gam * U)) Gam = 1 / 2 + π * U / (8 * Gam) := by
  have hder : HasDerivAt (fun Gam ↦ log (√(Gam * U / 2)) + π * ((-U) / 2 - a * 0) * (U / 2 - a * 0) / (2 * Gam * U)) _ Gam :=
    (((((hasDerivAt_id' _).mul_const U).div_const 2).sqrt (by positivity)).log (by positivity)).fun_add ((hasDerivAt_const _ (π * ((-U) / 2 - a * 0) * (U / 2 - a * 0))).fun_div (((hasDerivAt_id' _).const_mul 2).mul_const U) (by positivity))
  rw [hder.deriv]
  field_simp
  rw [Real.sq_sqrt (by positivity)]
  ring

/-- Take the curvature of ln T_K in gate voltage, πa²/(Gam·U), and the gate-voltage distance U/(2a) from the middle to where the bare level crosses the Fermi level. Half the curvature times the square of this distance equals πU/(8·Gam), the size of the exponent at v = 0. -/
theorem exponent_depth_from_curvature_and_level_crossing (Gam U a : ℝ) (hGam : 0 < Gam) (hU : 0 < U) (ha : 0 < a) :
    π * a ^ 2 / (Gam * U) * (U / (2 * a)) ^ 2 / 2 = π * U / (8 * Gam) := by
  field_simp
  ring

end ExchangeCouplingAndKondoTemperatureOf
